import Mathlib

/-!
# Electron tunnelling between a metal nanocrystal and an electrode under an oscillating tip

A metal nanocrystal holds either no or one extra electron, which it exchanges with a metal electrode by tunnelling. A tip above it oscillates with the small displacement A cos(ωt) and thereby shifts the free energy E needed to bring the electron from the electrode's Fermi level onto the nanocrystal.

For the oscillation, ws is the angular frequency ω, ts the time, gs the total tunnel rate (in plus out) at the mean tip position, and dn the deviation of the mean electron number from its value f at rest. The drive strength is bs = a·A·f(1 − f)/(k_BT), where a is the derivative of E with respect to the tip displacement.

For the tunnel rates at fixed E, en is E/(k_BT). The rates rin onto the nanocrystal and rout off it are in units of k_BT/(e²R_T), with tunnel resistance R_T; their forms assume dense metal levels and constant tunnel coupling.
-/

open Real

namespace ElectronTunnellingBetweenAMetalNanocrystal

/-- The charge oscillation dn, made up of a cosine and a sine term at the tip's frequency, satisfies the linearised rate equation: its time derivative is −gs·(dn + bs·cos(ws·ts)). -/
theorem charge_oscillation_solves_linearised_rate_equation (ws gs ts bs dn : ℝ) (hws : 0 < ws) (hgs : 0 < gs) (hts : 0 < ts) (hbs : 0 < bs)
    (edn : dn = (-bs) * gs * (gs * cos (ws * ts) + ws * sin (ws * ts)) / (gs ^ 2 + ws ^ 2)) :
    deriv (fun ts ↦ (-bs) * gs * (gs * cos (ws * ts) + ws * sin (ws * ts)) / (gs ^ 2 + ws ^ 2)) ts = (-gs) * (dn + bs * cos (ws * ts)) := by
  subst edn
  have hder : HasDerivAt (fun ts ↦ (-bs) * gs * (gs * cos (ws * ts) + ws * sin (ws * ts)) / (gs ^ 2 + ws ^ 2)) _ ts :=
    (((((hasDerivAt_id' _).const_mul ws).cos.const_mul gs).fun_add (((hasDerivAt_id' _).const_mul ws).sin.const_mul ws)).const_mul ((-bs) * gs)).div_const (gs ^ 2 + ws ^ 2)
  rw [hder.deriv]
  field_simp
  ring

/-- For the tunnel rates of a metal nanocrystal at positive energy en, the ratio of the rate in to the total rate is the Fermi function 1/(exp(en) + 1). -/
theorem metal_tunnel_rates_give_fermi_occupation (en rin rout : ℝ) (hen : 0 < en) (hne : exp en - 1 ≠ 0) (hne1 : 1 - exp (-en) ≠ 0)
    (hne2 : rin + rout ≠ 0) (erin : rin = en / (exp en - 1))
    (erout : rout = en / (1 - exp (-en))) :
    rin / (rin + rout) = 1 / (exp en + 1) := by
  subst erout erin
  simp only [Real.exp_add, Real.exp_sub, Real.exp_neg]
  field_simp
  ring

end ElectronTunnellingBetweenAMetalNanocrystal
